import Mathlib

/-!
# Conduction valley shifts under biaxial strain

A cubic crystal layer is strained biaxially on a (001) substrate, without shear. Its conduction edge is modelled as six equivalent valleys on the cubic axes, two along the growth direction z and four in the plane. The premise is that, to first order in strain, a valley along the unit vector n shifts in energy by Ξ_d Tr ε + Ξ_u n·ε·n, where ε is the strain tensor.

In the theorems, ex is the in-plane strain ε_xx = ε_yy and ez is the strain ε_zz along the growth direction, both positive for tension, so that Tr ε = ez + 2 * ex. The deformation potentials Ξ_d and Ξ_u are called Xd and Xv.
-/

open Real

namespace ConductionValleyShiftsUnderBiaxialStrain

/-- The mean shift of the six valleys, two along z and four in the plane, equals (Ξ_d + Ξ_u/3) times the trace of the strain. -/
theorem mean_valley_shift (ex ez Xd Xv : ℝ) :
    (2 * (Xd * (ez + 2 * ex) + Xv * ez) + 4 * (Xd * (ez + 2 * ex) + Xv * ex)) / 6 = (Xd + Xv / 3) * (ez + 2 * ex) := by
  ring

/-- The shift of a valley along z is the mean shift plus two thirds of Ξ_u times the difference between the growth-direction strain and the in-plane strain. -/
theorem z_valley_shift_eq_mean_add_splitting (ex ez Xd Xv : ℝ) :
    Xd * (ez + 2 * ex) + Xv * ez = (Xd + Xv / 3) * (ez + 2 * ex) + 2 * Xv * (ez - ex) / 3 := by
  ring

/-- The shift of an in-plane valley is the mean shift minus one third of Ξ_u times the difference between the growth-direction strain and the in-plane strain. -/
theorem in_plane_valley_shift_eq_mean_sub_splitting (ex ez Xd Xv : ℝ) :
    Xd * (ez + 2 * ex) + Xv * ex = (Xd + Xv / 3) * (ez + 2 * ex) - Xv * (ez - ex) / 3 := by
  ring

end ConductionValleyShiftsUnderBiaxialStrain
